import Mathlib

/-!
# Apparent and true charge of a partial discharge between enamelled wires

Two enamelled wires lie side by side in air, and a discharge strikes in the air gap between them. The facing strip is treated as flat, with a uniform field in the gap. The source holds the voltage V0 between the wires fixed during the discharge, while the gap voltage falls from U0 to U0 − D0, so D0 is the size of the drop. Cc is the capacitance of the air gap, Cb that of the two enamel coats in series, and Ca the remaining capacitance between the wires, in parallel with the strip. At gap voltage U, the charge on the positive wire is taken as Ca·V0 + Cb·(V0 − U), and the net charge on the enamel surface that borders the gap on the positive wire's side as Cc·U − Cb·(V0 − U).
-/

open Real

namespace ApparentAndTrueChargeOfA

/-- When the gap voltage falls by D0 at fixed source voltage, the charge on the positive wire grows by Cb·D0. This is the apparent charge, which the source supplies. -/
theorem apparent_charge_eq_enamel_capacitance_mul_voltage_drop (V0 Ca Cb U0 D0 : ℝ) (hV0 : 0 < V0) (hCa : 0 < Ca) (hCb : 0 < Cb) (hU0 : 0 < U0)
    (hD0 : 0 < D0) :
    Ca * V0 + Cb * (V0 - (U0 - D0)) - (Ca * V0 + Cb * (V0 - U0)) = Cb * D0 := by
  ring

/-- When the gap voltage falls by D0 at fixed source voltage, the enamel surface bordering the gap on the positive wire's side loses the net charge (Cb + Cc)·D0. This is the true charge of the discharge. -/
theorem true_charge_eq_sum_of_capacitances_mul_voltage_drop (V0 Cb Cc U0 D0 : ℝ) (hV0 : 0 < V0) (hCb : 0 < Cb) (hCc : 0 < Cc) (hU0 : 0 < U0)
    (hD0 : 0 < D0) :
    Cc * U0 - Cb * (V0 - U0) - (Cc * (U0 - D0) - Cb * (V0 - (U0 - D0))) = (Cb + Cc) * D0 := by
  ring

end ApparentAndTrueChargeOfA
